import Mathlib

/-!
# Charge transfer from a pinned photodiode to a floating diffusion

A pinned photodiode of constant capacitance Ca transfers its signal electrons to an isolated floating diffusion of constant capacitance Cb, previously reset to the potential U. Vp is the pinning voltage, the potential of the photodiode without signal electrons. Potentials are measured from the grounded p-type regions around the photodiode, and charges are magnitudes. The photodiode counts as full at zero potential, where it holds the charge Ca·Vp. The open transfer gate forms no barrier, the electrons reach the distribution of least electrostatic work, and switching the gate adds no charge and shifts no potential. The largest charge that can be both stored and completely transferred is Ca·Cb·U/(Ca + Cb), reached at the optimal pinning voltage Cb·U/(Ca + Cb).
-/

open Real

namespace ChargeTransferFromAPinnedPhotodiode

/-- For a pinning voltage above the optimum, the left side is the charge that remains in an initially full photodiode after one transfer. It equals the photodiode capacitance times the excess of the pinning voltage over its optimal value. -/
theorem full_photodiode_residual_charge_eq (Ca Cb Vp U : ℝ) (hCa : 0 < Ca) (hCb : 0 < Cb) (hVp : 0 < Vp) (hU : 0 < U) :
    Ca * (Ca * Vp - Cb * (U - Vp)) / (Ca + Cb) = Ca * (Vp - Cb * U / (Ca + Cb)) := by
  field_simp
  ring

/-- The derivative of the largest completely transferable charge with respect to the photodiode capacitance, at fixed floating diffusion capacitance and reset potential, is U·(Cb/(Ca + Cb))². -/
theorem deriv_max_charge_wrt_photodiode_capacitance (Ca Cb U : ℝ) (hCa : 0 < Ca) (hCb : 0 < Cb) (hU : 0 < U) :
    deriv (fun Ca ↦ Ca * Cb * U / (Ca + Cb)) Ca = U * (Cb / (Ca + Cb)) ^ 2 := by
  have hder : HasDerivAt (fun Ca ↦ Ca * Cb * U / (Ca + Cb)) _ Ca :=
    (((hasDerivAt_id' _).mul_const Cb).mul_const U).fun_div ((hasDerivAt_id' _).add_const Cb) (by positivity)
  rw [hder.deriv]
  field_simp
  ring

/-- The derivative of the largest completely transferable charge with respect to the floating diffusion capacitance, at fixed photodiode capacitance and reset potential, is U·(Ca/(Ca + Cb))². -/
theorem deriv_max_charge_wrt_floating_diffusion_capacitance (Ca Cb U : ℝ) (hCa : 0 < Ca) (hCb : 0 < Cb) (hU : 0 < U) :
    deriv (fun Cb ↦ Ca * Cb * U / (Ca + Cb)) Cb = U * (Ca / (Ca + Cb)) ^ 2 := by
  have hder : HasDerivAt (fun Cb ↦ Ca * Cb * U / (Ca + Cb)) _ Cb :=
    (((hasDerivAt_id' _).const_mul Ca).mul_const U).fun_div ((hasDerivAt_id' _).const_add Ca) (by positivity)
  rw [hder.deriv]
  field_simp
  ring

end ChargeTransferFromAPinnedPhotodiode
